import Mathlib

/-!
# Band-edge and band-centre anomalies of the Anderson chain: algebraic steps

The Anderson chain t(ψₙ₊₁+ψₙ₋₁)+εₙψₙ = Eψₙ has hopping t and independent, symmetrically distributed site energies εₙ of small variance (σt)².

At the band edge E = 2t, lam is the scale λ, chosen as (σ²/2)^(1/3), x = (ψₙ−ψₙ₋₁)/(λψₙ), and the amplitude is Aₙ = |ψₙ|√(1+x²). The stationary density of x is proportional to the integral of exp[((x−w)³−x³)/3] over w > 0.

At the band centre, with energy iη, p is i·t times the end-site Green's function and obeys pₙ = 1/(pₙ₋₁+b), where b = (η+iεₙ)/t. With r = (1−p)/(1+p), q denotes rₙ₋₁. The weak-disorder limits cₘ of the averages ⟨r²ᵐ⟩ satisfy (2m−1)cₘ₋₁+12m·cₘ+(2m+1)cₘ₊₁ = 0. They are proportional to (−1)ᵐ∫yᵐdy/√(yQ), where Q = 1−6y+y² and y runs from 0 to 3−2√2.

The theorems take x, w, p, b, q, y and m real and positive, although p, b and q are complex in the chain.
-/

open Real

namespace BandEdgeAndBandCentreAnomalies

/-- The exponent ((x − w)³ − x³)/3 in the band-edge density equals −w(x − w/2)² − w³/12. -/
theorem edge_density_exponent_completed_square (x w : ℝ) (hx : 0 < x) (hw : 0 < w) :
    ((x - w) ^ 3 - x ^ 3) / 3 = (-w) * (x - w / 2) ^ 2 - w ^ 3 / 12 := by
  ring

/-- For a band-edge step with zero site energy, ln(Aₙ₊₁/|ψₙ|) is ½ ln((1 + λx)² + x²). Its derivative with respect to λ at λ = 0, at fixed x, is x/(1 + x²). -/
theorem edge_log_amplitude_growth_without_disorder (x : ℝ) (hx : 0 < x) :
    deriv (fun lam ↦ log ((1 + lam * x) ^ 2 + x ^ 2) / 2) 0 = x / (1 + x ^ 2) := by
  have hder : HasDerivAt (fun lam ↦ log ((1 + lam * x) ^ 2 + x ^ 2) / 2) _ 0 :=
    ((((((hasDerivAt_id' _).mul_const x).const_add 1).fun_pow 2).add_const (x ^ 2)).log (by positivity)).div_const 2
  rw [hder.deriv]
  ring

/-- For real positive b and q = rₙ₋₁, the step pₙ = 1/(pₙ₋₁ + b) with pₙ₋₁ = (1 − q)/(1 + q) gives rₙ = −(q − β)/(1 + β), where β = b(1 + q)/2. -/
theorem centre_recursion_in_variable_r (b q : ℝ) (hb : 0 < b) (hq : 0 < q) (hne : 1 + 1 / ((1 - q) / (1 + q) + b) ≠ 0)
    (hne1 : (1 - q) / (1 + q) + b ≠ 0) :
    (1 - 1 / ((1 - q) / (1 + q) + b)) / (1 + 1 / ((1 - q) / (1 + q) + b)) = (-(q - b * (1 + q) / 2)) / (1 + b * (1 + q) / 2) := by
  grind

/-- For real positive b and q = rₙ₋₁, the quantity 1/pₙ = (1 − q)/(1 + q) + b equals (1 + β)(1 + rₙ)/(1 + q), where β = b(1 + q)/2 and rₙ = −(q − β)/(1 + β). -/
theorem centre_inverse_green_function_factorization (b q : ℝ) (hb : 0 < b) (hq : 0 < q) :
    (1 - q) / (1 + q) + b = (1 + b * (1 + q) / 2) * (1 - (q - b * (1 + q) / 2) / (1 + b * (1 + q) / 2)) / (1 + q) := by
  field_simp
  ring

/-- For real p > 0, the variable r = (1 − p)/(1 + p) has the derivative dr/dp = −(1 + r)²/2. -/
theorem derivative_of_r_with_respect_to_p (p : ℝ) (hp : 0 < p) :
    deriv (fun p ↦ (1 - p) / (1 + p)) p = (-(1 + (1 - p) / (1 + p)) ^ 2) / 2 := by
  have hder : HasDerivAt (fun p ↦ (1 - p) / (1 + p)) _ p :=
    ((hasDerivAt_id' _).const_sub 1).fun_div ((hasDerivAt_id' _).const_add 1) (by positivity)
  rw [hder.deriv]
  field_simp
  ring

/-- For Q = 1 − 6y + y², the combination (m − 1/2)Q + (y/2)dQ/dy equals [(2m − 1) − 12my + (2m + 1)y²]/2. The bracket carries the coefficients of the moment recurrence with alternating signs. -/
theorem moment_recurrence_coefficients_from_quadratic (y m : ℝ) (hy : 0 < y) (hm : 0 < m) :
    (m - 1 / 2) * (1 - 6 * y + y ^ 2) + y * deriv (fun y ↦ 1 - 6 * y + y ^ 2) y / 2 = (2 * m - 1 - 12 * m * y + (2 * m + 1) * y ^ 2) / 2 := by
  have hder : HasDerivAt (fun y ↦ 1 - 6 * y + y ^ 2) _ y :=
    (((hasDerivAt_id' _).const_mul 6).const_sub 1).fun_add ((hasDerivAt_id' _).fun_pow 2)
  rw [hder.deriv]
  ring

/-- For y > 0 and y ≠ 1, the substitution z = 2√y/(1 − y) in the moment integrals satisfies (dz/dy)²·yQ = 1 − z⁴. -/
theorem moment_integral_substitution_squared_derivative (y : ℝ) (hy : 0 < y) (hne : 1 - y ≠ 0) :
    (deriv (fun y ↦ 2 * √y / (1 - y)) y) ^ 2 * y * (1 - 6 * y + y ^ 2) = 1 - (2 * √y / (1 - y)) ^ 4 := by
  have hder : HasDerivAt (fun y ↦ 2 * √y / (1 - y)) _ y :=
    (((hasDerivAt_id' _).sqrt (by positivity)).const_mul 2).fun_div ((hasDerivAt_id' _).const_sub 1) hne
  rw [hder.deriv]
  grind

/-- For y > 0 and y ≠ 1, with z² = 4y/(1 − y)², the factor 1 − y equals 2[(1 + y)/(1 − y) − 1]/z². -/
theorem one_minus_y_under_moment_integral_substitution (y : ℝ) (hy : 0 < y) (hne : 4 * y / (1 - y) ^ 2 ≠ 0) (hne1 : 1 - y ≠ 0)
    (hne2 : (1 - y) ^ 2 ≠ 0) :
    2 * ((1 + y) / (1 - y) - 1) / (4 * y / (1 - y) ^ 2) = 1 - y := by
  field_simp
  ring

end BandEdgeAndBandCentreAnomalies
